import Mathlib

/-!
# Hydroxyl-limited and ligand-limited metal uptake on a surface

A precursor MXₙ with n ≥ 3 ligands X, such as TiCl₄, binds to a hydroxylated surface by consuming one or two OH groups, releasing one HX per group. Nothing else reacts, and any two OH groups may pair. Per unit area, a and b count singly and doubly bound metal atoms, x counts OH groups before reaction, and L is the steric cap on retained ligands.

The metal uptake a+b is bounded by x and by the steric bound (L+x)/n. Between the crossover x = L/(n−1) and the plateau onset x = 2L/(n−2), the steric bound is reached by the saturated state, which uses all OH and fills the cap: a = (2L−(n−2)x)/n and b = ((n−1)x−L)/n. Wrongly assigning n−1 retained ligands to every metal atom gives the false plateau L/(n−1) for the uptake.
-/

open Real

namespace HydroxylLimitedAndLigandLimitedMetal

/-- If every metal atom is counted as keeping n−1 ligands, retained plus released ligands exceed those supplied by b, the density of doubly bound metal. -/
theorem wrong_count_gives_one_spurious_ligand_per_doubly_bound_metal (n a b : ℝ) (hn : 0 < n) (ha : 0 < a) (hb : 0 < b) :
    (n - 1) * (a + b) + (a + 2 * b) - n * (a + b) = b := by
  ring

/-- The n(a+b) ligands supplied minus the a+2b released equal the ligands retained: n−1 per singly bound and n−2 per doubly bound metal atom. -/
theorem supplied_minus_released_ligands_eq_retained (n a b : ℝ) (hn : 0 < n) (ha : 0 < a) (hb : 0 < b) :
    n * (a + b) - (a + 2 * b) = (n - 1) * a + (n - 2) * b := by
  ring

/-- The density of retained ligands equals the wrong count (n−1)(a+b) minus the density b of doubly bound metal. -/
theorem retained_ligands_eq_wrong_count_minus_doubly_bound (n a b : ℝ) (hn : 0 < n) (ha : 0 < a) (hb : 0 < b) :
    (n - 1) * a + (n - 2) * b = (n - 1) * (a + b) - b := by
  ring

/-- In the saturated state, the density of doubly bound metal is zero at the crossover x = L/(n−1). -/
theorem doubly_bound_density_vanishes_at_crossover (n L : ℝ) (hn : 0 < n) (hL : 0 < L) (hne : n - 1 ≠ 0) :
    ((n - 1) * (L / (n - 1)) - L) / n = 0 := by
  field_simp
  ring

/-- In the saturated state, the density of singly bound metal is zero at the plateau onset x = 2L/(n−2). -/
theorem singly_bound_density_vanishes_at_plateau_onset (n L : ℝ) (hn : 0 < n) (hL : 0 < L) (hne : n - 2 ≠ 0) :
    (2 * L - (n - 2) * (2 * L / (n - 2))) / n = 0 := by
  field_simp
  ring

/-- At fixed cap L, the sum of the singly and doubly bound metal densities of the saturated state has derivative 1/n with respect to the OH density x. -/
theorem saturated_uptake_has_slope_one_over_n (n x L : ℝ) (hn : 0 < n) (hx : 0 < x) (hL : 0 < L) :
    deriv (fun x ↦ (2 * L - (n - 2) * x) / n + ((n - 1) * x - L) / n) x = 1 / n := by
  have hder : HasDerivAt (fun x ↦ (2 * L - (n - 2) * x) / n + ((n - 1) * x - L) / n) _ x :=
    ((((hasDerivAt_id' _).const_mul (n - 2)).const_sub (2 * L)).div_const n).fun_add ((((hasDerivAt_id' _).const_mul (n - 1)).sub_const L).div_const n)
  rw [hder.deriv]
  ring

/-- The number of retained ligands per metal atom in the saturated state, nL/(L+x), equals n−1 at the crossover x = L/(n−1). -/
theorem ligands_per_metal_at_crossover (n L : ℝ) (hn : 0 < n) (hL : 0 < L) (hne : L + L / (n - 1) ≠ 0) (hne1 : n - 1 ≠ 0) :
    n * L / (L + L / (n - 1)) = n - 1 := by
  grind

/-- The number of retained ligands per metal atom in the saturated state, nL/(L+x), equals n−2 at the plateau onset x = 2L/(n−2). -/
theorem ligands_per_metal_at_plateau_onset (n L : ℝ) (hn : 0 < n) (hL : 0 < L) (hne : L + 2 * L / (n - 2) ≠ 0) (hne1 : n - 2 ≠ 0) :
    n * L / (L + 2 * L / (n - 2)) = n - 2 := by
  grind

/-- At x = 2L/(n−2), the steric bound (L+x)/n equals L/(n−2), the uptake when doubly bound metal alone fills the cap. -/
theorem steric_bound_at_plateau_onset (n L : ℝ) (hn : 0 < n) (hL : 0 < L) (hne : n - 2 ≠ 0) :
    (L + 2 * L / (n - 2)) / n = L / (n - 2) := by
  field_simp
  ring

/-- The steric bound minus the false plateau equals the excess of the OH density over its crossover value, x − L/(n−1), divided by n. -/
theorem shortfall_eq_hydroxyl_excess_over_n (n x L : ℝ) (hn : 0 < n) (hx : 0 < x) (hL : 0 < L) (hne : n - 1 ≠ 0) :
    (L + x) / n - L / (n - 1) = (x - L / (n - 1)) / n := by
  field_simp
  ring

/-- The steric bound minus the false plateau equals the density of doubly bound metal in the saturated state divided by n−1. -/
theorem shortfall_eq_doubly_bound_density_over_n_minus_one (n x L : ℝ) (hn : 0 < n) (hx : 0 < x) (hL : 0 < L) (hne : n - 1 ≠ 0) :
    (L + x) / n - L / (n - 1) = ((n - 1) * x - L) / n / (n - 1) := by
  field_simp
  ring

/-- One minus the ratio of the false plateau to the steric bound equals the excess of the OH density over its crossover value, x − L/(n−1), divided by x+L. -/
theorem relative_shortfall_of_false_plateau (n x L : ℝ) (hn : 0 < n) (hx : 0 < x) (hL : 0 < L) (hne : n - 1 ≠ 0) :
    1 - L / (n - 1) / ((L + x) / n) = (x - L / (n - 1)) / (x + L) := by
  field_simp
  ring

end HydroxylLimitedAndLigandLimitedMetal
